import Mathlib

/-!
# Film composition of AlGaAs grown from metal chlorides with partial deposition

An AlGaAs film grows from a gas of Al and Ga chlorides, and part of the metal leaves with the exhaust. The gas is uniform and metal is conserved. All fractions count metal atoms only: x is the Al fraction of the film, f that of the feed, and q is the deposited fraction of all metal fed. D is the ratio x/(1−x) divided by y/(1−y), where y is the Al fraction of the metal left in the gas. D is an exchange constant if film and gas are in equilibrium, or the ratio of the Al to the Ga deposition rate constant if both metals deposit irreversibly at first order. P is the polynomial q(D−1)x² − [1+(D−1)(f+q)]x + Df, whose zero between 0 and 1 is the film composition. In the rate model, u is the Ga deposition rate constant times area over gas volume flow. It obeys D(1−q)u² + Cu·u − q = 0, with the coefficient Cu = 1 − q + f(D−1) − qD.
-/

open Real

namespace FilmCompositionOfAlgaasGrownFrom

/-- When the exchange condition x/(1−x) = D(f−qx)/(1−f−q+qx) is cleared of fractions, the difference of its two sides is the composition polynomial P. -/
theorem exchange_equilibrium_difference_eq_polynomial (x f q D P : ℝ) (hx : 0 < x) (hf : 0 < f) (hq : 0 < q) (hD : 0 < D)
    (eP : P = q * (D - 1) * x ^ 2 - (1 + (D - 1) * (f + q)) * x + D * f) :
    D * (1 - x) * (f - q * x) - x * (1 - f - q + q * x) = P := by
  subst eP
  ring

/-- The expression in x that results from the rate model when u is eliminated equals −f times the composition polynomial P. -/
theorem rate_balance_expression_eq_neg_feed_mul_polynomial (x f q D Cu P : ℝ) (hx : 0 < x) (hf : 0 < f) (hq : 0 < q) (hD : 0 < D)
    (eCu : Cu = 1 - q + f * (D - 1) - q * D)
    (eP : P = q * (D - 1) * x ^ 2 - (1 + (D - 1) * (f + q)) * x + D * f) :
    q * (1 - q) * x ^ 2 + Cu * x * (f - q * x) - D * (f - q * x) ^ 2 = (-f) * P := by
  subst eP eCu
  ring

/-- For complete deposition of the metal, q = 1, the composition polynomial factorises into x − f and (D−1)x − D. -/
theorem composition_polynomial_factors_at_full_deposition (x f D : ℝ) (hx : 0 < x) (hf : 0 < f) (hD : 0 < D) :
    1 * (D - 1) * x ^ 2 - (1 + (D - 1) * (f + 1)) * x + D * f = (x - f) * ((D - 1) * x - D) := by
  ring

end FilmCompositionOfAlgaasGrownFrom
